import Mathlib

/-!
# Lifetime of a floating Bi surfactant layer with resupply: two expansion coefficients

Bi floats on a growing InGaAs film. Each completed layer passes a constant fraction R (0 < R < 1) of the Bi to the new surface and buries the rest; then s monolayers of Bi are added. There is no desorption, so the coverage obeys θₙ₊₁ = Rθₙ + s.

In the theorems, a is the initial coverage, b the critical coverage the surfactant needs, and y = s/(1 − R) the steady-state coverage, all in monolayers. For y < b < a, the lifetime in layers, taken as a real number, is nₛ = [ln(a − y) − ln(b − y)]/λ, with λ = ln(1/R).

Further, g = a/b − 1 is the relative initial reserve, and x = 1 − y/b is the fractional shortfall of the supply from the crossover value (1 − R)b. Then λnₛ = ln(1/x) + ln(g + x).
-/

open Real

namespace LifetimeOfAFloatingBiSurfactant

/-- For positive initial coverage a and critical coverage b, the derivative of the scaled lifetime λnₛ = ln(a − y) − ln(b − y) with respect to the steady-state coverage y is 1/b − 1/a at y = 0. -/
theorem scaled_lifetime_slope_at_zero_supply (a b : ℝ) (ha : 0 < a) (hb : 0 < b) :
    deriv (fun y ↦ log (a - y) - log (b - y)) 0 = 1 / b - 1 / a := by
  have hder : HasDerivAt (fun y ↦ log (a - y) - log (b - y)) _ 0 :=
    (((hasDerivAt_id' _).const_sub a).log (by positivity)).fun_sub (((hasDerivAt_id' _).const_sub b).log (by positivity))
  rw [hder.deriv]
  ring

/-- For a positive relative reserve g, the term ln(g + x) of the scaled lifetime λnₛ has derivative 1/g with respect to the supply shortfall x at x = 0. -/
theorem regular_lifetime_term_slope_at_crossover_supply (g : ℝ) (hg : 0 < g) :
    deriv (fun x ↦ log (g + x)) 0 = 1 / g := by
  have hder : HasDerivAt (fun x ↦ log (g + x)) _ 0 :=
    ((hasDerivAt_id' _).const_add g).log (by positivity)
  rw [hder.deriv]
  ring

end LifetimeOfAFloatingBiSurfactant
